import Mathlib

/-!
# Derivatives of the Fermi function and of the Fermi–Dirac integral of order zero

A contact is modelled as an electron reservoir with one isotropic parabolic band, at fixed temperature T and Fermi energy E_F. Energies are measured from the band edge. Each incoming state holds either no electron or one, independently of the others, and is filled with the probability f = 1/(1 + exp(x − y)), the Fermi function. Here x = E/(k_B T) is the reduced energy of the state, y = E_F/(k_B T) is the reduced Fermi energy, and k_B is the Boltzmann constant. The occupation of one state has the variance f(1 − f). The Fermi–Dirac integral of order zero, the integral of f over x from 0 to ∞, has the closed form F₀(y) = log(1 + exp y), with log the natural logarithm. The two theorems are calculus steps in the study of the Fano factor (variance divided by mean) of the number of injected electrons.
-/

open Real

namespace DerivativesOfTheFermiFunctionAnd

/-- The derivative of the closed form F₀(y) = log(1 + exp y) with respect to the reduced Fermi energy y is exp y/(1 + exp y), the Fermi–Dirac integral of order −1. -/
theorem deriv_fermi_dirac_integral_order_zero (y : ℝ) :
    deriv (fun y ↦ log (1 + exp y)) y = exp y / (1 + exp y) := by
  have hder : HasDerivAt (fun y ↦ log (1 + exp y)) _ y :=
    ((hasDerivAt_id' _).exp.const_add 1).log (by positivity)
  rw [hder.deriv]
  ring

/-- At a fixed reduced energy x > 0, the derivative of the Fermi function f = 1/(1 + exp(x − y)) with respect to the reduced Fermi energy y equals f(1 − f). -/
theorem deriv_fermi_function_eq_occupation_mul_vacancy (x y : ℝ) (hx : 0 < x) :
    deriv (fun y ↦ 1 / (1 + exp (x - y))) y = 1 / (1 + exp (x - y)) * (1 - 1 / (1 + exp (x - y))) := by
  have hder : HasDerivAt (fun y ↦ 1 / (1 + exp (x - y))) _ y :=
    (hasDerivAt_const _ 1).fun_div (((hasDerivAt_id' _).const_sub x).exp.const_add 1) (by positivity)
  rw [hder.deriv]
  field_simp
  ring

end DerivativesOfTheFermiFunctionAnd
